import Mathlib

/-!
# Variance and jackknife bias of the Binder cumulant in a Heisenberg paramagnet

In the infinite-range classical Heisenberg model above its Curie temperature, in zero field and for infinitely many spins, the magnetization is an isotropic Gaussian three-component vector of length m. From K independent snapshots, with A = Σm² and Q = Σm⁴, the Binder cumulant is estimated as U = 1 − (KQ/A²)/3.

With E denoting expectation, the premises are the Gaussian results E[KQ/A²] = 5K/(3K+2) and E[Q²/A⁴] = E[Q²]/E[A⁴], where E[Q²] = 945K+225K(K−1) and E[A⁴] = 3K(3K+2)(3K+4)(3K+6). Thus E[U] exceeds the true value 4/9 by the bias 10/(9(3K+2)).

For nn blocks of kk snapshots each, the jackknife estimator is nn times the cumulant of all snapshots minus (nn−1) times the mean of the cumulants with one block left out. The counts K, nn and kk are treated as real numbers.
-/

open Real

namespace VarianceAndJackknifeBiasOfThe

/-- For K > 0, the variance of the cumulant from K snapshots, written as (E[(KQ/A²)²] − E[KQ/A²]²)/9 with the Gaussian moments inserted, simplifies to 40K²(K−1)/(9(3K+2)²(3K+4)(K+2)). -/
theorem binder_cumulant_variance_expression_simplifies (K : ℝ) (hK : 0 < K) :
    (K ^ 2 * (945 * K + 225 * K * (K - 1)) / (3 * K * (3 * K + 2) * (3 * K + 4) * (3 * K + 6)) - (5 * K / (3 * K + 2)) ^ 2) / 9 = 40 * K ^ 2 * (K - 1) / (9 * (3 * K + 2) ^ 2 * (3 * K + 4) * (K + 2)) := by
  field_simp
  ring

/-- For positive nn and kk and nonzero denominators, nn times the bias expression for nn·kk snapshots minus (nn−1) times that for (nn−1)·kk snapshots equals 20/(9(3·nn·kk+2)(3(nn−1)·kk+2)), the remaining bias of the jackknife estimator. -/
theorem jackknife_combination_of_biases_simplifies (nn kk : ℝ) (hnn : 0 < nn) (hkk : 0 < kk) (hne : 9 * (3 * (nn - 1) * kk + 2) ≠ 0)
    (hne1 : 9 * (3 * nn * kk + 2) * (3 * (nn - 1) * kk + 2) ≠ 0) :
    nn * 10 / (9 * (3 * nn * kk + 2)) - (nn - 1) * 10 / (9 * (3 * (nn - 1) * kk + 2)) = 20 / (9 * (3 * nn * kk + 2) * (3 * (nn - 1) * kk + 2)) := by
  grind

end VarianceAndJackknifeBiasOfThe
